import Mathlib

/-!
# Variational shift of a surface reaction bottleneck by tightening modes

A molecule dissociating on a surface moves classically along a reaction coordinate s over the barrier E0 − K0·s²/2. Its n0 harmonic transverse modes (mass-weighted coordinate q) have angular frequency ω(s) = w0·exp(b0·s). Here th = kBT, be = 1/kBT and hb = ħ. The transition-state rate constant through the plane s is proportional to exp(−F(s)/th), where F is the free energy on that plane. The bottleneck s* maximises F, and Γ is its rate constant divided by that at the saddle point s = 0.

In the rescaling theorem, B0 replaces the curvature K0, b1 replaces the tightening constant b0, and lam is the scale factor. For three unequal modes, b1, b2, b3 replace b0. For non-exponential tightening, Σ ln[ωᵢ(s)/ωᵢ(0)] = B0·s + C0·s²/2. For quantised modes, w0 instead means ħω(0)/(2kBT). All parameters are taken positive.
-/

open Real

namespace VariationalShiftOfASurfaceReaction

/-- With n0 classical modes, each with partition function th/(hb·ω(s)), the free energy has slope dF/ds = −K0·(s − s*), where s* = n0·b0·th/K0. -/
theorem classical_free_energy_slope (K0 b0 th w0 hb n0 E0 s : ℝ) (hK0 : 0 < K0) (hb0 : 0 < b0) (hth : 0 < th) (hw0 : 0 < w0)
    (hhb : 0 < hb) (hn0 : 0 < n0) (hE0 : 0 < E0) :
    deriv (fun s ↦ E0 - K0 * s ^ 2 / 2 - n0 * th * log (th / (hb * w0 * exp (b0 * s)))) s = (-K0) * (s - n0 * b0 * th / K0) := by
  have hder : HasDerivAt (fun s ↦ E0 - K0 * s ^ 2 / 2 - n0 * th * log (th / (hb * w0 * exp (b0 * s)))) _ s :=
    (((((hasDerivAt_id' _).fun_pow 2).const_mul K0).div_const 2).const_sub E0).fun_sub ((((hasDerivAt_const _ th).fun_div (((hasDerivAt_id' _).const_mul b0).exp.const_mul (hb * w0)) (by positivity)).log (by positivity)).const_mul (n0 * th))
  rw [hder.deriv]
  field_simp
  ring

/-- The profile F(s) − F(0) = n0·b0·th·s − K0·s²/2 equals Δ − K0·(s − s*)²/2, with Δ = (n0·b0·th)²/(2·K0) and s* = n0·b0·th/K0. -/
theorem free_energy_completed_square (K0 b0 th n0 s : ℝ) (hK0 : 0 < K0) (hb0 : 0 < b0) (hth : 0 < th) (hn0 : 0 < n0) :
    n0 * b0 * th * s - K0 * s ^ 2 / 2 = (n0 * b0 * th) ^ 2 / (2 * K0) - K0 * (s - n0 * b0 * th / K0) ^ 2 / 2 := by
  field_simp
  ring

/-- At s* = n0·b0·th/K0, the logarithm K0·s²/(2·th) − n0·b0·s of the rate constant relative to its saddle-point value equals ln Γ = −n0²·b0²·th/(2·K0). -/
theorem log_rate_factor_at_bottleneck (K0 b0 th n0 : ℝ) (hK0 : 0 < K0) (hb0 : 0 < b0) (hth : 0 < th) (hn0 : 0 < n0) :
    K0 * (n0 * b0 * th / K0) ^ 2 / (2 * th) - n0 * b0 * (n0 * b0 * th / K0) = (-n0 ^ 2) * b0 ^ 2 * th / (2 * K0) := by
  field_simp
  ring

/-- The expression −ln Γ = n0²·b1²·th/(2·B0) is unchanged when a rescaling of the reaction coordinate multiplies the tightening constant b1 by lam and the barrier curvature B0 by lam². -/
theorem log_rate_factor_invariant_under_rescaling (th n0 B0 b1 lam : ℝ) (hth : 0 < th) (hn0 : 0 < n0) (hB0 : 0 < B0) (hb1 : 0 < b1)
    (hlam : 0 < lam) :
    n0 ^ 2 * (lam * b1) ^ 2 * th / (2 * (lam ^ 2 * B0)) = n0 ^ 2 * b1 ^ 2 * th / (2 * B0) := by
  field_simp

/-- For the barrier plus one transverse mode at fixed displacement q, the derivative of the potential energy with respect to s is −K0·s + b0·ω(s)²·q². -/
theorem potential_slope_with_displaced_mode (K0 b0 w0 E0 s q : ℝ) (hK0 : 0 < K0) (hb0 : 0 < b0) (hw0 : 0 < w0) (hE0 : 0 < E0) :
    deriv (fun s ↦ E0 - K0 * s ^ 2 / 2 + w0 ^ 2 * exp (2 * b0 * s) * q ^ 2 / 2) s = (-K0) * s + b0 * w0 ^ 2 * exp (2 * b0 * s) * q ^ 2 := by
  have hder : HasDerivAt (fun s ↦ E0 - K0 * s ^ 2 / 2 + w0 ^ 2 * exp (2 * b0 * s) * q ^ 2 / 2) _ s :=
    (((((hasDerivAt_id' _).fun_pow 2).const_mul K0).div_const 2).const_sub E0).fun_add (((((hasDerivAt_id' _).const_mul (2 * b0)).exp.const_mul (w0 ^ 2)).mul_const (q ^ 2)).div_const 2)
  rw [hder.deriv]
  ring

/-- The change in activation energy from saddle point to bottleneck, −d(ln Γ)/d(be), equals −n0²·b0²/(2·K0·be²). The derivative includes the temperature dependence of s* = n0·b0/(K0·be). -/
theorem activation_energy_shift (K0 b0 n0 be : ℝ) (hK0 : 0 < K0) (hb0 : 0 < b0) (hn0 : 0 < n0) (hbe : 0 < be) :
    -deriv (fun be ↦ be * K0 * (n0 * b0 / (K0 * be)) ^ 2 / 2 - n0 * b0 * (n0 * b0 / (K0 * be))) be = (-n0 ^ 2) * b0 ^ 2 / (2 * K0 * be ^ 2) := by
  have hder : HasDerivAt (fun be ↦ be * K0 * (n0 * b0 / (K0 * be)) ^ 2 / 2 - n0 * b0 * (n0 * b0 / (K0 * be))) _ be :=
    ((((hasDerivAt_id' _).mul_const K0).fun_mul (((hasDerivAt_const _ (n0 * b0)).fun_div ((hasDerivAt_id' _).const_mul K0) (by positivity)).fun_pow 2)).div_const 2).fun_sub (((hasDerivAt_const _ (n0 * b0)).fun_div ((hasDerivAt_id' _).const_mul K0) (by positivity)).const_mul (n0 * b0))
  rw [hder.deriv]
  grind

/-- With ln Γ = −n0²·b0²/(2·K0·be), the logarithm of the ratio of the Arrhenius prefactors at bottleneck and saddle point, ln Γ − be·d(ln Γ)/d(be), equals 2·ln Γ. -/
theorem log_prefactor_ratio_eq_twice_log_rate_factor (K0 b0 n0 be : ℝ) (hK0 : 0 < K0) (hb0 : 0 < b0) (hn0 : 0 < n0) (hbe : 0 < be) :
    (-n0 ^ 2) * b0 ^ 2 / (2 * K0 * be) - be * deriv (fun be ↦ (-n0 ^ 2) * b0 ^ 2 / (2 * K0 * be)) be = (-n0 ^ 2) * b0 ^ 2 / (K0 * be) := by
  have hder : HasDerivAt (fun be ↦ (-n0 ^ 2) * b0 ^ 2 / (2 * K0 * be)) _ be :=
    (hasDerivAt_const _ ((-n0 ^ 2) * b0 ^ 2)).fun_div ((hasDerivAt_id' _).const_mul (2 * K0)) (by positivity)
  rw [hder.deriv]
  field_simp
  ring

/-- For three classical modes with tightening constants b1, b2, b3 and common saddle-point frequency w0, the free energy has slope dF/ds = −K0·s + (b1 + b2 + b3)·th. -/
theorem free_energy_slope_three_unequal_modes (K0 th w0 b1 b2 b3 s : ℝ) (hK0 : 0 < K0) (hth : 0 < th) (hw0 : 0 < w0) (hb1 : 0 < b1)
    (hb2 : 0 < b2) (hb3 : 0 < b3) :
    deriv (fun s ↦ (-K0) * s ^ 2 / 2 + th * (log (w0 * exp (b1 * s)) + log (w0 * exp (b2 * s)) + log (w0 * exp (b3 * s)))) s = (-K0) * s + (b1 + b2 + b3) * th := by
  have hder : HasDerivAt (fun s ↦ (-K0) * s ^ 2 / 2 + th * (log (w0 * exp (b1 * s)) + log (w0 * exp (b2 * s)) + log (w0 * exp (b3 * s)))) _ s :=
    ((((hasDerivAt_id' _).fun_pow 2).const_mul (-K0)).div_const 2).fun_add (((((((hasDerivAt_id' _).const_mul b1).exp.const_mul w0).log (by positivity)).fun_add ((((hasDerivAt_id' _).const_mul b2).exp.const_mul w0).log (by positivity))).fun_add ((((hasDerivAt_id' _).const_mul b3).exp.const_mul w0).log (by positivity))).const_mul th)
  rw [hder.deriv]
  field_simp
  ring

/-- For the profile F(s) − F(0) = −K0·s²/2 + th·(B0·s + C0·s²/2) with K0 ≠ C0·th, the value of [F(s) − F(0)]/th at s = B0·th/(K0 − C0·th) is B0²·th/(2·(K0 − C0·th)). -/
theorem free_energy_change_nonexponential_tightening (K0 th B0 C0 : ℝ) (hK0 : 0 < K0) (hth : 0 < th) (hB0 : 0 < B0) (hC0 : 0 < C0)
    (hne : K0 - C0 * th ≠ 0) (hne1 : 2 * (K0 - C0 * th) ≠ 0) :
    ((-K0) * (B0 * th / (K0 - C0 * th)) ^ 2 / 2 + th * (B0 * (B0 * th / (K0 - C0 * th)) + C0 * (B0 * th / (K0 - C0 * th)) ^ 2 / 2)) / th = B0 ^ 2 * th / (2 * (K0 - C0 * th)) := by
  grind

/-- For n0 quantised modes with x = ħω(s)/(2kBT) = w0·exp(b0·s), the free energy −K0·s²/2 + n0·th·ln(2·sinh x) has derivative −K0·s + n0·b0·th·x·coth x with respect to s. -/
theorem quantised_free_energy_slope (K0 b0 th w0 n0 s : ℝ) (hK0 : 0 < K0) (hb0 : 0 < b0) (hth : 0 < th) (hw0 : 0 < w0)
    (hn0 : 0 < n0) :
    deriv (fun s ↦ (-K0) * s ^ 2 / 2 + n0 * th * log (2 * sinh (w0 * exp (b0 * s)))) s = (-K0) * s + n0 * b0 * th * w0 * exp (b0 * s) / tanh (w0 * exp (b0 * s)) := by
  have hder : HasDerivAt (fun s ↦ (-K0) * s ^ 2 / 2 + n0 * th * log (2 * sinh (w0 * exp (b0 * s)))) _ s :=
    ((((hasDerivAt_id' _).fun_pow 2).const_mul (-K0)).div_const 2).fun_add ((((((hasDerivAt_id' _).const_mul b0).exp.const_mul w0).sinh.const_mul 2).log (by positivity)).const_mul (n0 * th))
  rw [hder.deriv]
  simp only [Real.sinh_eq, Real.cosh_eq, Real.tanh_eq_sinh_div_cosh]
  field_simp
  ring

end VariationalShiftOfASurfaceReaction
